import Mathlib

/-!
# Two-pulse design for fitting the rate constant of a saturating growth curve

Trimethylaluminium pulses of length t give a growth per cycle G(1 − e⁻ˣ), where x = kt. The saturated growth G and the rate constant k are both fitted from m repeats at each of two pulse lengths. The noise is independent and Gaussian with constant standard deviation σ, and variances are taken to first order.

For pulses with x₁ < x₂, the Fisher information for (G, ln k) has determinant m²D²/σ⁴, where |D| = G(1 − e^(−x₁))(1 − e^(−x₂))[h(x₁) − h(x₂)] and h(x) = x/(eˣ − 1). When the long pulse saturates (x₂ → ∞), x denotes x₁ and |D| = Gxe⁻ˣ. The variance of the fitted ln k is then σ²v/(mG²), with the dimensionless factor v = (1 + (1 − e⁻ˣ)²)/(xe⁻ˣ)². These expressions are taken as given.
-/

open Real

namespace TwoPulseDesignForFittingThe

/-- For x > 0, the expression eˣ − 1 − xeˣ, which is the numerator of h′(x), has derivative −xeˣ with respect to x. -/
theorem deriv_of_h_slope_numerator (x : ℝ) (hx : 0 < x) :
    deriv (fun x ↦ exp x - 1 - x * exp x) x = (-x) * exp x := by
  have hder : HasDerivAt (fun x ↦ exp x - 1 - x * exp x) _ x :=
    ((hasDerivAt_id' _).exp.sub_const 1).fun_sub ((hasDerivAt_id' _).fun_mul (hasDerivAt_id' _).exp)
  rw [hder.deriv]
  ring

/-- For x > 0 and G > 0, the expression Gxe⁻ˣ, which is |D| when the long pulse saturates, has derivative G(1 − x)e⁻ˣ with respect to x. -/
theorem deriv_of_design_determinant_with_saturating_pulse (x G : ℝ) (hx : 0 < x) (hG : 0 < G) :
    deriv (fun x ↦ G * x * exp (-x)) x = G * (1 - x) * exp (-x) := by
  have hder : HasDerivAt (fun x ↦ G * x * exp (-x)) _ x :=
    ((hasDerivAt_id' _).const_mul G).fun_mul (hasDerivAt_id' _).fun_neg.exp
  rw [hder.deriv]
  ring

/-- For x > 0, the variance factor v = (1 + (1 − e⁻ˣ)²)/(xe⁻ˣ)² of the fitted ln k equals (eˣ/x)² + ((eˣ − 1)/x)². -/
theorem variance_factor_eq_sum_of_squares (x v : ℝ) (hx : 0 < x) (ev : v = (1 + (1 - exp (-x)) ^ 2) / (x * exp (-x)) ^ 2) :
    v = (exp x / x) ^ 2 + ((exp x - 1) / x) ^ 2 := by
  subst ev
  simp only [Real.exp_add, Real.exp_sub, Real.exp_neg]
  field_simp

end TwoPulseDesignForFittingThe
